import Mathlib

/-!
# Avalanche criterion for an ergodic grain on the square lattice at finite temperature

An ergodic grain in a localised system of spins 1/2 on a square lattice absorbs the next shell of spins if the coupling matrix element is at least the grain's level spacing. The grain is assumed to remain a random matrix as it grows, with entropy sg per spin (field-averaged, in units of k_B) and level spacing w·exp(−S) at total entropy S. A spin at distance r from the original grain couples with amplitude J·exp(−r/x), so x is the decay length of the amplitude; gg = J/w. Lengths are in lattice spacings, and distances and radii count nearest-neighbour steps. The original grain is a ball of radius mm, grown to radius nn. Lam is the logarithm of matrix element over level spacing for the next shell, Lmin its minimum over real nn, and Mc the threshold value of mm at which this minimum is zero.
-/

open Real

namespace AvalancheCriterionForAnErgodicGrain

/-- When the grain radius goes from nn to nn + 1, the logarithm of the ratio of matrix element to level spacing changes by 2·sg·(nn + 1) − 1/x. -/
theorem log_ratio_change_between_successive_shells (sg x gg mm nn Lam : ℝ) (hsg : 0 < sg) (hx : 0 < x) (hgg : 0 < gg) (hmm : 0 < mm)
    (hnn : 0 < nn) (eLam : Lam = log gg - (nn - mm + 1) / x + sg * (nn ^ 2 + nn + 1 / 2)) :
    log gg - (nn + 1 - mm + 1) / x + sg * ((nn + 1) ^ 2 + (nn + 1) + 1 / 2) - Lam = 2 * sg * (nn + 1) - 1 / x := by
  subst eLam
  ring

/-- At the grain radius 1/(2·sg·x) − 1/2, the logarithm of the ratio of matrix element to level spacing equals Lmin = log gg + (mm − 1/2)/x + sg/4 − 1/(4·sg·x²). -/
theorem log_ratio_at_stationary_radius (sg x gg mm Lmin : ℝ) (hsg : 0 < sg) (hx : 0 < x) (hgg : 0 < gg) (hmm : 0 < mm)
    (eLmin : Lmin = log gg + (mm - 1 / 2) / x + sg / 4 - 1 / (4 * sg * x ^ 2)) :
    log gg - (1 / (2 * sg * x) - 1 / 2 - mm + 1) / x + sg * ((1 / (2 * sg * x) - 1 / 2) ^ 2 + (1 / (2 * sg * x) - 1 / 2) + 1 / 2) = Lmin := by
  subst eLmin
  field_simp
  ring

/-- If the original grain has the radius Mc = 1/2 + 1/(4·sg·x) − sg·x/4 − x·log gg, the expression for the minimum logarithm of the ratio of matrix element to level spacing is zero. -/
theorem minimum_log_ratio_vanishes_at_threshold_radius (sg x gg Mc : ℝ) (hsg : 0 < sg) (hx : 0 < x) (hgg : 0 < gg)
    (eMc : Mc = 1 / 2 + 1 / (4 * sg * x) - sg * x / 4 - x * log gg) :
    log gg + (Mc - 1 / 2) / x + sg / 4 - 1 / (4 * sg * x ^ 2) = 0 := by
  subst eMc
  field_simp
  ring

/-- The negative derivative of the threshold radius with respect to the mean entropy per spin, at fixed decay length and coupling ratio, is 1/(4·sg²·x) + x/4. -/
theorem neg_deriv_threshold_radius_wrt_entropy_per_spin (sg x gg : ℝ) (hsg : 0 < sg) (hx : 0 < x) (hgg : 0 < gg) :
    -deriv (fun sg ↦ 1 / 2 + 1 / (4 * sg * x) - sg * x / 4 - x * log gg) sg = 1 / (4 * sg ^ 2 * x) + x / 4 := by
  have hder : HasDerivAt (fun sg ↦ 1 / 2 + 1 / (4 * sg * x) - sg * x / 4 - x * log gg) _ sg :=
    ((((hasDerivAt_const _ 1).fun_div (((hasDerivAt_id' _).const_mul 4).mul_const x) (by positivity)).const_add (1 / 2)).fun_sub (((hasDerivAt_id' _).mul_const x).div_const 4)).sub_const (x * log gg)
  rw [hder.deriv]
  field_simp
  ring

end AvalancheCriterionForAnErgodicGrain
